import Mathlib

/-!
# First-order ε-expansion: scaling dimensions in φ⁴ theory and the star polymer exponent

An nn-component field φ with interaction (φ²)² is renormalised in d = 4−e dimensions. The following is taken as given, to first order in e. The suitably normalised fixed-point coupling is ustar = e/(8(nn+8)). An eigenoperator of degree m in φ has dimension X = m(1−e/2) + 2c·ustar and eigenvalue d−X, where c is its operator product coefficient with the interaction. For φ², c = 4(nn+2); for φᵐ at nn = 1, c = 6m(m−1).

The case nn = 0 describes a star polymer of f arms with contact repulsion. Its centre operator has c = 4f(f−1) and dimension XPsi; each arm's mass operator (degree 2) has c = 8 and eigenvalue ytzero. For arms of length N, the partition function scales as μ^(fN)·N^(γ_f−1), with μ a factor per segment and γ_f = 1 − f + (fd − XPsi − f(1−e/2))/ytzero.
-/

open Real

namespace FirstOrderExpansionScalingDimensionsIn

/-- For nn > 0 and the fixed-point coupling ustar = e/(8(nn+8)), the first-order eigenvalue d − X of φ² equals 2 − (nn+2)e/(nn+8). -/
theorem thermal_eigenvalue_first_order (e nn ustar : ℝ) (he : 0 < e) (hnn : 0 < nn) (eustar : ustar = e / (8 * (nn + 8))) :
    4 - e - (2 * (1 - e / 2) + 2 * 4 * (nn + 2) * ustar) = 2 - (nn + 2) * e / (nn + 8) := by
  subst eustar
  field_simp
  ring

/-- For a one-component field, the first-order anomalous dimension 2c·ustar of φᵐ, with c = 6m(m−1), equals m(m−1)e/6. -/
theorem one_component_anomalous_dimension_of_field_power (e m : ℝ) (he : 0 < e) (hm : 0 < m) :
    2 * 6 * m * (m - 1) * (e / (8 * (1 + 8))) = m * (m - 1) * e / 6 := by
  ring

/-- With c = 4f(f−1) and the fixed-point coupling at nn = 0, the first-order dimension of the centre operator of an f-arm star equals f(1−e/2) + f(f−1)e/8. -/
theorem star_centre_dimension_first_order (e f XPsi : ℝ) (he : 0 < e) (hf : 0 < f)
    (eXPsi : XPsi = f * (1 - e / 2) + 2 * 4 * f * (f - 1) * (e / (8 * (0 + 8)))) :
    XPsi = f * (1 - e / 2) + f * (f - 1) * e / 8 := by
  subst eXPsi
  ring

/-- With c = 8 and the fixed-point coupling at nn = 0, the first-order eigenvalue of an arm's mass operator equals 2 − e/4. -/
theorem arm_mass_eigenvalue_first_order (e ytzero : ℝ) (he : 0 < e) (eytzero : ytzero = 2 - 2 * 8 * (e / (8 * (0 + 8)))) :
    ytzero = 2 - e / 4 := by
  subst eytzero
  ring

/-- At e = 0, that is, in four dimensions, the expression for the star exponent γ_f equals 1 for every positive number of arms f. -/
theorem star_exponent_eq_one_in_four_dimensions (f : ℝ) (hf : 0 < f) :
    1 - f + (f * (4 - 0) - (f * (1 - 0 / 2) + 2 * 4 * f * (f - 1) * (0 / (8 * (0 + 8)))) - f * (1 - 0 / 2)) / (2 - 2 * 8 * (0 / (8 * (0 + 8)))) = 1 := by
  ring

/-- With the first-order dimensions inserted, the expression for γ_f takes the same value for one arm as for two, provided the eigenvalue 2 − e/4 in its denominator is nonzero. -/
theorem one_arm_and_two_arm_exponents_agree (e : ℝ) (he : 0 < e) (hne : 2 - 2 * 8 * (e / (8 * (0 + 8))) ≠ 0) :
    1 - 1 + (1 * (4 - e) - (1 * (1 - e / 2) + 2 * 4 * 1 * (1 - 1) * (e / (8 * (0 + 8)))) - 1 * (1 - e / 2)) / (2 - 2 * 8 * (e / (8 * (0 + 8)))) = 1 - 2 + (2 * (4 - e) - (2 * (1 - e / 2) + 2 * 4 * 2 * (2 - 1) * (e / (8 * (0 + 8)))) - 2 * (1 - e / 2)) / (2 - 2 * 8 * (e / (8 * (0 + 8)))) := by
  grind

end FirstOrderExpansionScalingDimensionsIn
